import Mathlib

/-!
# Disc nuclei of tilted ZnO crystals: critical radius, barrier and nucleation rate

A ZnO nucleus on amorphous SiO₂ is modelled as a circular disc of radius r and fixed height hd, with its c axis at a given tilt to the substrate normal. The edge energy ge is an energy per area of side wall. Bd is the net driving energy per covered area at this tilt, so the energy of forming the disc is 2π·r·hd·ge − π·r²·Bd.

In the last theorem, bb is the same net driving energy as Bd, now taken as a variable, and kT is the thermal energy. For steady nucleation with the Zeldovich factor and an attachment rate per edge length that is the same for all tilts, the nucleation rate is taken as proportional to √bb · exp(−π·hd²·ge²/(kT·bb)). Its logarithm, up to a constant, is the function differentiated there.
-/

open Real

namespace DiscNucleiOfTiltedZnoCrystals

/-- The derivative of the disc's formation energy with respect to its radius is zero at the radius hd·ge/Bd. -/
theorem formation_energy_stationary_at_critical_radius (hd ge Bd : ℝ) (hhd : 0 < hd) (hge : 0 < ge) (hBd : 0 < Bd) :
    deriv (fun r ↦ 2 * π * r * hd * ge - π * r ^ 2 * Bd) (hd * ge / Bd) = 0 := by
  have hder : HasDerivAt (fun r ↦ 2 * π * r * hd * ge - π * r ^ 2 * Bd) _ (hd * ge / Bd) :=
    ((((hasDerivAt_id' _).const_mul (2 * π)).mul_const hd).mul_const ge).fun_sub ((((hasDerivAt_id' _).fun_pow 2).const_mul π).mul_const Bd)
  rw [hder.deriv]
  grind

/-- At the radius hd·ge/Bd, the formation energy of the disc equals π·hd²·ge²/Bd. -/
theorem formation_energy_at_critical_radius (hd ge Bd : ℝ) (hhd : 0 < hd) (hge : 0 < ge) (hBd : 0 < Bd) :
    2 * π * (hd * ge / Bd) * hd * ge - π * (hd * ge / Bd) ^ 2 * Bd = π * hd ^ 2 * ge ^ 2 / Bd := by
  field_simp
  ring

/-- The derivative of the logarithm of the nucleation rate with respect to the driving energy bb, at fixed kT, hd and ge, is 1/(2·bb) + π·hd²·ge²/(kT·bb²). -/
theorem deriv_log_nucleation_rate_wrt_driving_energy (hd ge kT bb : ℝ) (hhd : 0 < hd) (hge : 0 < ge) (hkT : 0 < kT) (hbb : 0 < bb) :
    deriv (fun bb ↦ log bb / 2 - π * hd ^ 2 * ge ^ 2 / (kT * bb)) bb = 1 / (2 * bb) + π * hd ^ 2 * ge ^ 2 / (kT * bb ^ 2) := by
  have hder : HasDerivAt (fun bb ↦ log bb / 2 - π * hd ^ 2 * ge ^ 2 / (kT * bb)) _ bb :=
    (((hasDerivAt_id' _).log (by positivity)).div_const 2).fun_sub ((hasDerivAt_const _ (π * hd ^ 2 * ge ^ 2)).fun_div ((hasDerivAt_id' _).const_mul kT) (by positivity))
  rw [hder.deriv]
  field_simp
  ring

end DiscNucleiOfTiltedZnoCrystals
